import Mathlib

/-!
# Energy error of a fixed geminal in a model of the LiH valence pair

Two singlet-paired electrons in a harmonic well and a static field model the LiH valence pair, in atomic units. Correlation is treated to second order in the repulsion. At relative wave number k above the plane-wave cutoff, the Fourier component chi of the correlation function is assumed to be governed by the kinetic energy k² and the Coulomb source 4π·ww/k². Here ww is the pair's coalescence amplitude, its value where both electrons meet. The Hylleraas integrand is then k²·chi² + 8π·ww·chi/k².

The geminal is −uu·exp(−gs·r₁₂)/(2·gs), including the singlet cusp factor ½. Here r₁₂ is the electron distance, gs the inverse range, and uu the coalescence amplitude that the geminal carries. Its Fourier transform supplies chi = −4π·uu/(k² + gs²)². Integrating the measure d³k/(2π)³ over directions gives the radial weight 4π·k²/(2π)³.
-/

open Real

namespace EnergyErrorOfAFixedGeminal

/-- For k > 0, the derivative of the Hylleraas integrand with respect to chi vanishes at chi = −4π·ww/k⁴. -/
theorem hylleraas_integrand_stationary_point (ww k : ℝ) (hk : 0 < k) :
    deriv (fun chi ↦ k ^ 2 * chi ^ 2 + 8 * π * ww * chi / k ^ 2) ((-4) * π * ww / k ^ 4) + 1 = 1 := by
  have hder : HasDerivAt (fun chi ↦ k ^ 2 * chi ^ 2 + 8 * π * ww * chi / k ^ 2) _ ((-4) * π * ww / k ^ 4) :=
    (((hasDerivAt_id' _).fun_pow 2).const_mul (k ^ 2)).fun_add (((hasDerivAt_id' _).const_mul (8 * π * ww)).div_const (k ^ 2))
  rw [hder.deriv]
  grind

/-- For k > 0 and gs > 0, the Hylleraas integrand at the geminal's chi = −4π·uu/(k² + gs²)² minus its value at chi = −4π·ww/k⁴, with the difference multiplied by the radial weight 4π·k²/(2π)³, equals 8·(ww − s·uu)²/k⁴, where s = k⁴/(k² + gs²)². -/
theorem radially_weighted_hylleraas_excess_of_geminal (ww uu k gs : ℝ) (hk : 0 < k) (hgs : 0 < gs) :
    4 * π * k ^ 2 / (2 * π) ^ 3 * (k ^ 2 * ((-4) * π * uu / (k ^ 2 + gs ^ 2) ^ 2) ^ 2 + 8 * π * ww * ((-4) * π * uu / (k ^ 2 + gs ^ 2) ^ 2) / k ^ 2 - (k ^ 2 * ((-4) * π * ww / k ^ 4) ^ 2 + 8 * π * ww * ((-4) * π * ww / k ^ 4) / k ^ 2)) = 8 * (ww - uu * k ^ 4 / (k ^ 2 + gs ^ 2) ^ 2) ^ 2 / k ^ 4 := by
  field_simp
  ring

end EnergyErrorOfAFixedGeminal
